import Mathlib

/-!
# Spin-torque precession of a perpendicular free layer: threshold and sustaining current

A magnetic junction's free layer is one rigid moment at zero temperature, with Gilbert damping α and a damping-like spin torque at constant current. Easy axis, applied field and reference layer share one axis; u = cos θ, with θ the angle from the initial state. hh is the applied field along the initial direction divided by the anisotropy field Hₖ. The spin-transfer efficiency is proportional to 1/(1+q·u), and jj is the dimensionless current, scaled so that the torque amplitude is αHₖ·jj/(1+q·u). The model assumes |q| < 1 and hh > −1.

With p = tan²(θ/2), so u = (1−p)/(1+p), the relative growth rate of p is proportional to the net drive jj/(1+q·u) − (u+hh). This vanishes at the sustaining current fu = f(u) = (u+hh)(1+q·u). The threshold current is jc = (1+q)(1+hh). The sign of Dq = 1+2q+q·hh decides whether small precession cones are stable (negative) or unstable (positive).
-/

open Real

namespace SpinTorquePrecessionOfAPerpendicular

/-- At zero tilt, p = 0, and for positive current and 1 + q ≠ 0, the net drive equals (jj − jc)/(1 + q). -/
theorem net_drive_at_zero_tilt (jj q hh jc : ℝ) (hjj : 0 < jj) (hne : 1 + q * ((1 - 0) / (1 + 0)) ≠ 0)
    (hne1 : 1 + q ≠ 0) (ejc : jc = (1 + q) * (1 + hh)) :
    jj / (1 + q * ((1 - 0) / (1 + 0))) - ((1 - 0) / (1 + 0) + hh) = (jj - jc) / (1 + q) := by
  subst ejc
  grind

/-- The derivative of the sustaining current f with respect to u is 1 + 2q·u + q·hh. -/
theorem sustaining_current_slope (q hh u : ℝ) :
    deriv (fun u ↦ (u + hh) * (1 + q * u)) u = 1 + 2 * q * u + q * hh := by
  have hder : HasDerivAt (fun u ↦ (u + hh) * (1 + q * u)) _ u :=
    ((hasDerivAt_id' _).add_const hh).fun_mul (((hasDerivAt_id' _).const_mul q).const_add 1)
  rw [hder.deriv]
  ring

/-- At the initial state, u = 1, the derivative of the sustaining current with respect to u equals Dq. -/
theorem sustaining_current_slope_at_zero_tilt (q hh Dq : ℝ) (eDq : Dq = 1 + 2 * q + q * hh) :
    deriv (fun u ↦ (u + hh) * (1 + q * u)) 1 = Dq := by
  subst eDq
  have hder : HasDerivAt (fun u ↦ (u + hh) * (1 + q * u)) _ 1 :=
    ((hasDerivAt_id' _).add_const hh).fun_mul (((hasDerivAt_id' _).const_mul q).const_add 1)
  rw [hder.deriv]
  ring

/-- Written in powers of 1 − u, the sustaining current is exactly jc − Dq·(1 − u) + q·(1 − u)². -/
theorem sustaining_current_expanded_about_initial_state (q hh u Dq fu jc : ℝ) (eDq : Dq = 1 + 2 * q + q * hh) (efu : fu = (u + hh) * (1 + q * u))
    (ejc : jc = (1 + q) * (1 + hh)) :
    fu = jc - Dq * (1 - u) + q * (1 - u) ^ 2 := by
  subst ejc efu eDq
  ring

/-- The threshold current minus the sustaining current is the product of 1 − u and Dq − q·(1 − u). -/
theorem threshold_minus_sustaining_current_factorizes (q hh u Dq fu jc : ℝ) (eDq : Dq = 1 + 2 * q + q * hh) (efu : fu = (u + hh) * (1 + q * u))
    (ejc : jc = (1 + q) * (1 + hh)) :
    jc - fu = (1 - u) * (Dq - q * (1 - u)) := by
  subst ejc efu eDq
  ring

/-- At the reversed state, u = −1, the factor Dq − q·(1 − u), with Dq written out, equals 1 + q·hh. -/
theorem linear_factor_at_reversed_state (q hh : ℝ) :
    1 + 2 * q + q * hh - q * (1 - (-1)) = 1 + q * hh := by
  ring

/-- The stability parameter Dq is the sum of 1 + q and q·(1 + hh). -/
theorem stability_parameter_as_sum (q hh Dq : ℝ) (eDq : Dq = 1 + 2 * q + q * hh) :
    Dq = 1 + q + q * (1 + hh) := by
  subst eDq
  ring

/-- For 2 + hh ≠ 0 and q = −1/(2 + hh), the stability parameter 1 + 2q + q·hh plus one equals one, so the parameter is zero there. -/
theorem stability_parameter_vanishes_at_critical_q (hh : ℝ) (hne : 2 + hh ≠ 0) :
    1 + 2 * ((-1) / (2 + hh)) + (-1) / (2 + hh) * hh + 1 = 1 := by
  field_simp
  ring

end SpinTorquePrecessionOfAPerpendicular
